import Mathlib

/-!
# Potential in a fully depleted p⁺ n p⁺ punch-through clamp

A uniformly doped n layer, 0 < x < w, lies between two p⁺ regions, the left one at potential 0 and the right one at −v, where v is the applied voltage. The layer is fully depleted and the charge of mobile carriers is neglected. Its width is w, its permittivity ep, and its charge density rho, the elementary charge times the ionised donor density. The potential in the layer is then φ(x) = rho·w²/(2·ep)·(x/w)·(1 − x/w) − v·x/w.

Uf = rho·w²/(2·ep) is the flat-band voltage, and xm = (w/2)·(1 − v/Uf) is the coordinate of the vertex of the parabola φ. When v lies between the reach-through voltage and Uf, this vertex is inside the layer, and φ(xm) is the barrier, in volts, for holes from the left p⁺ region.
-/

open Real

namespace PotentialInAFullyDepletedP

/-- At the right junction, x = w, the potential φ equals −v. -/
theorem potential_at_right_junction (w v rho ep : ℝ) (hw : 0 < w) (hv : 0 < v) (hrho : 0 < rho) (hep : 0 < ep) :
    rho * w ^ 2 / (2 * ep) * (w / w) * (1 - w / w) - v * w / w = -v := by
  field_simp
  ring

/-- The derivative of the potential φ with respect to x is zero at xm. -/
theorem potential_slope_zero_at_vertex (w v rho ep Uf xm : ℝ) (hw : 0 < w) (hv : 0 < v) (hrho : 0 < rho) (hep : 0 < ep)
    (eUf : Uf = rho * w ^ 2 / (2 * ep)) (exm : xm = w / 2 * (1 - v / Uf)) :
    deriv (fun x ↦ rho * w ^ 2 / (2 * ep) * (x / w) * (1 - x / w) - v * x / w) xm = 0 := by
  subst exm eUf
  have hder : HasDerivAt (fun x ↦ rho * w ^ 2 / (2 * ep) * (x / w) * (1 - x / w) - v * x / w) _ (w / 2 * (1 - v / (rho * w ^ 2 / (2 * ep)))) :=
    ((((hasDerivAt_id' _).div_const w).const_mul (rho * w ^ 2 / (2 * ep))).fun_mul (((hasDerivAt_id' _).div_const w).const_sub 1)).fun_sub (((hasDerivAt_id' _).const_mul v).div_const w)
  rw [hder.deriv]
  field_simp
  ring

/-- The potential φ at xm equals (Uf − v)²/(4·Uf). -/
theorem potential_at_vertex (w v rho ep Uf xm : ℝ) (hw : 0 < w) (hv : 0 < v) (hrho : 0 < rho) (hep : 0 < ep)
    (eUf : Uf = rho * w ^ 2 / (2 * ep)) (exm : xm = w / 2 * (1 - v / Uf)) :
    rho * w ^ 2 / (2 * ep) * (xm / w) * (1 - xm / w) - v * xm / w = (Uf - v) ^ 2 / (4 * Uf) := by
  subst exm eUf
  field_simp
  ring

/-- At the left junction, x = 0, the derivative of the potential φ with respect to x is (Uf − v)/w. -/
theorem potential_slope_at_left_junction (w v rho ep Uf : ℝ) (hw : 0 < w) (hv : 0 < v) (hrho : 0 < rho) (hep : 0 < ep)
    (eUf : Uf = rho * w ^ 2 / (2 * ep)) :
    deriv (fun x ↦ rho * w ^ 2 / (2 * ep) * (x / w) * (1 - x / w) - v * x / w) 0 = (Uf - v) / w := by
  subst eUf
  have hder : HasDerivAt (fun x ↦ rho * w ^ 2 / (2 * ep) * (x / w) * (1 - x / w) - v * x / w) _ 0 :=
    ((((hasDerivAt_id' _).div_const w).const_mul (rho * w ^ 2 / (2 * ep))).fun_mul (((hasDerivAt_id' _).div_const w).const_sub 1)).fun_sub (((hasDerivAt_id' _).const_mul v).div_const w)
  rw [hder.deriv]
  ring

end PotentialInAFullyDepletedP
